import Mathlib

/-!
# Second-order transition energies of an octahedral low-spin d⁶ ion

Six 3d electrons occupy a rigid octahedral field, modelling [Co(NH₃)₆]³⁺ without spin–orbit coupling. In the theorems, d is the splitting Δ between the e_g and t₂g orbitals, and b and g are the Racah parameters B and C. Electron repulsion is treated to second order, assuming B, C ≪ Δ.

The ground term ¹A₁g (t₂g⁶) couples to six determinants lying 2Δ higher, three with matrix element 4B + C and three with C. Each term of t₂g⁵e_g is lowered by (S₁ + S₂/2)/Δ, where S₁ and S₂ sum its squared couplings to the configurations Δ and 2Δ higher. These sums and the first-order energies are taken from the Tanabe–Sugano matrices. The second-order correction to a transition energy is the ground term's lowering minus the excited term's. The theorems verify the resulting algebra.
-/

open Real

namespace SecondOrderTransitionEnergiesOfAn

/-- The coefficient of 1/Δ in the second-order lowering of the ¹A₁g ground term, 3[(4B + C)² + C²]/2, equals 24B² + 12BC + 3C². -/
theorem ground_term_lowering_coefficient (b g : ℝ) (hb : 0 < b) (hg : 0 < g) :
    3 * ((4 * b + g) ^ 2 + g ^ 2) / 2 = 24 * b ^ 2 + 12 * b * g + 3 * g ^ 2 := by
  ring

/-- At C = 4B, the coefficient of 1/Δ in the lowering of the ground term is 120B². -/
theorem ground_term_lowering_coefficient_at_c_eq_four_b (b : ℝ) (hb : 0 < b) :
    24 * b ^ 2 + 12 * b * (4 * b) + 3 * (4 * b) ^ 2 = 120 * b ^ 2 := by
  ring

/-- For ¹T₁g, with S₁ = 6B² and S₂ = 6B² + 2(B + C)², subtracting S₁ + S₂/2 from the ground term's lowering coefficient gives 14B² + 10BC + 2C². This is the coefficient of 1/Δ in the ¹A₁g → ¹T₁g transition energy. -/
theorem singlet_t1g_transition_coefficient (b g : ℝ) (hb : 0 < b) (hg : 0 < g) :
    3 * ((4 * b + g) ^ 2 + g ^ 2) / 2 - 6 * b ^ 2 - (6 * b ^ 2 + 2 * (b + g) ^ 2) / 2 = 14 * b ^ 2 + 10 * b * g + 2 * g ^ 2 := by
  ring

/-- For ¹T₂g, with S₁ = 66B² and S₂ = 6B² + 2(3B + C)², subtracting S₁ + S₂/2 from the ground term's lowering coefficient gives −54B² + 6BC + 2C². This is the coefficient of 1/Δ in the ¹A₁g → ¹T₂g transition energy. -/
theorem singlet_t2g_transition_coefficient (b g : ℝ) (hb : 0 < b) (hg : 0 < g) :
    3 * ((4 * b + g) ^ 2 + g ^ 2) / 2 - 66 * b ^ 2 - (6 * b ^ 2 + 2 * (3 * b + g) ^ 2) / 2 = (-54) * b ^ 2 + 6 * b * g + 2 * g ^ 2 := by
  ring

/-- For ³T₁g, with S₁ = 42B² and S₂ = 6B² + 2(B + C)², subtracting S₁ + S₂/2 from the ground term's lowering coefficient gives −22B² + 10BC + 2C². This is the coefficient of 1/Δ in the ¹A₁g → ³T₁g transition energy. -/
theorem triplet_t1g_transition_coefficient (b g : ℝ) (hb : 0 < b) (hg : 0 < g) :
    3 * ((4 * b + g) ^ 2 + g ^ 2) / 2 - 42 * b ^ 2 - (6 * b ^ 2 + 2 * (b + g) ^ 2) / 2 = (-22) * b ^ 2 + 10 * b * g + 2 * g ^ 2 := by
  ring

/-- For ³T₂g, with S₁ = 54B² and S₂ = 6B² + 2(3B + C)², subtracting S₁ + S₂/2 from the ground term's lowering coefficient gives −42B² + 6BC + 2C². This is the coefficient of 1/Δ in the ¹A₁g → ³T₂g transition energy. -/
theorem triplet_t2g_transition_coefficient (b g : ℝ) (hb : 0 < b) (hg : 0 < g) :
    3 * ((4 * b + g) ^ 2 + g ^ 2) / 2 - 54 * b ^ 2 - (6 * b ^ 2 + 2 * (3 * b + g) ^ 2) / 2 = (-42) * b ^ 2 + 6 * b * g + 2 * g ^ 2 := by
  ring

/-- At C = 4B, the coefficient of 1/Δ in the ¹A₁g → ¹T₁g transition energy is 86B². -/
theorem singlet_t1g_transition_coefficient_at_c_eq_four_b (b : ℝ) (hb : 0 < b) :
    14 * b ^ 2 + 10 * b * (4 * b) + 2 * (4 * b) ^ 2 = 86 * b ^ 2 := by
  ring

/-- At C = 4B, the coefficient of 1/Δ in the ¹A₁g → ¹T₂g transition energy is 2B². -/
theorem singlet_t2g_transition_coefficient_at_c_eq_four_b (b : ℝ) (hb : 0 < b) :
    (-54) * b ^ 2 + 6 * b * (4 * b) + 2 * (4 * b) ^ 2 = 2 * b ^ 2 := by
  ring

/-- At C = 4B, the coefficient of 1/Δ in the ¹A₁g → ³T₁g transition energy is 50B². -/
theorem triplet_t1g_transition_coefficient_at_c_eq_four_b (b : ℝ) (hb : 0 < b) :
    (-22) * b ^ 2 + 10 * b * (4 * b) + 2 * (4 * b) ^ 2 = 50 * b ^ 2 := by
  ring

/-- At C = 4B, the coefficient of 1/Δ in the ¹A₁g → ³T₂g transition energy is 14B². -/
theorem triplet_t2g_transition_coefficient_at_c_eq_four_b (b : ℝ) (hb : 0 < b) :
    (-42) * b ^ 2 + 6 * b * (4 * b) + 2 * (4 * b) ^ 2 = 14 * b ^ 2 := by
  ring

/-- The ¹A₁g → ¹T₂g transition energy minus the ¹A₁g → ¹T₁g transition energy, both taken through second order, equals 16B − (68B² + 4BC)/Δ. -/
theorem singlet_band_gap_through_second_order (b g d : ℝ) (hb : 0 < b) (hg : 0 < g) (hd : 0 < d) :
    d + 16 * b - g + ((-54) * b ^ 2 + 6 * b * g + 2 * g ^ 2) / d - (d - g + (14 * b ^ 2 + 10 * b * g + 2 * g ^ 2) / d) = 16 * b - (68 * b ^ 2 + 4 * b * g) / d := by
  ring

/-- At C = 4B, the coefficient of −1/Δ in the gap between the two singlet bands, 68B² + 4BC, equals 84B². -/
theorem singlet_band_gap_coefficient_at_c_eq_four_b (b : ℝ) (hb : 0 < b) :
    68 * b ^ 2 + 4 * b * (4 * b) = 84 * b ^ 2 := by
  ring

end SecondOrderTransitionEnergiesOfAn
